import Mathlib

/-!
# Island height at coalescence: lateral growth, growth rates and temperature

A film grows from islands whose centres are placed independently and uniformly on a plane, with n islands per unit area. All start at zero radius at the same time and grow as flat-topped discs at constant vertical rate vv and lateral rate vl; where discs overlap, the free edges keep advancing. The ratio of lateral to vertical rate is sg. Coalescence is taken to occur when the uncovered area fraction has fallen to a chosen value u, and lam = ln(1/u). The island height is then √(lam/(π n))/sg, also written hv when expressed through vv and vl.

For the temperature dependence, t is the absolute temperature, the rate ratio is proportional to exp(−ea/t) and the island density to exp(eb/t). Here ea and eb are the two energies divided by the Boltzmann constant. Constant prefactors of the height are set to 1, with u fixed.
-/

open Real

namespace IslandHeightAtCoalescenceLateralGrowth

/-- At fixed island density and coalescence criterion, the logarithmic derivative of the coalescence height with respect to the logarithm of the lateral-to-vertical rate ratio is −1. -/
theorem log_sensitivity_of_coalescence_height_to_rate_ratio (n sg lam : ℝ) (hn : 0 < n) (hsg : 0 < sg) (hlam : 0 < lam) :
    sg * deriv (fun sg ↦ log (√(lam / (π * n)) / sg)) sg = -1 := by
  have hder : HasDerivAt (fun sg ↦ log (√(lam / (π * n)) / sg)) _ sg :=
    ((hasDerivAt_const _ (√(lam / (π * n)))).fun_div (hasDerivAt_id' _) (by positivity)).log (by positivity)
  rw [hder.deriv]
  field_simp
  ring

/-- Doubling both the vertical and the lateral growth rate leaves the island height at coalescence unchanged, at fixed island density and coalescence criterion. -/
theorem coalescence_height_unchanged_by_doubling_both_rates (n lam vv vl hv : ℝ) (hn : 0 < n) (hlam : 0 < lam) (hvv : 0 < vv) (hvl : 0 < vl)
    (ehv : hv = vv * √(lam / (π * n)) / vl) :
    2 * vv * √(lam / (π * n)) / (2 * vl) = hv := by
  subst ehv
  ring

/-- With the exponential temperature laws for rate ratio and island density, the derivative of the logarithm of the coalescence height with respect to temperature is (eb/2 − ea)/t². -/
theorem temperature_derivative_of_log_coalescence_height (t ea eb : ℝ) (ht : 0 < t) (hea : 0 < ea) (heb : 0 < eb) :
    deriv (fun t ↦ log (1 / (exp ((-ea) / t) * √(exp (eb / t))))) t = (eb / 2 - ea) / t ^ 2 := by
  have hder : HasDerivAt (fun t ↦ log (1 / (exp ((-ea) / t) * √(exp (eb / t))))) _ t :=
    ((hasDerivAt_const _ 1).fun_div (((hasDerivAt_const _ (-ea)).fun_div (hasDerivAt_id' _) (by positivity)).exp.fun_mul (((hasDerivAt_const _ eb).fun_div (hasDerivAt_id' _) (by positivity)).exp.sqrt (by positivity))) (by positivity)).log (by positivity)
  rw [hder.deriv]
  field_simp
  rw [Real.sq_sqrt (by positivity)]
  ring

end IslandHeightAtCoalescenceLateralGrowth
